import Mathlib

/-!
# The hyperfine Landé factor in a weak magnetic field

An atom with electronic angular momentum Js = J, nuclear spin Is = I and total angular momentum Fs = F (units of ħ) has the Hamiltonian A I·J + μ_B B(gj J_z + gi I_z) in a weak field B along z. The electronic and nuclear g-factors gj and gi both refer to the Bohr magneton μ_B; positive gi means a nuclear moment antiparallel to the spin.

Taken as given are the zero-field energy in units of the hyperfine constant A, EF = [F(F+1)−I(I+1)−J(J+1)]/2, and the Landé factor gform = gj·aF + gi·bF in the first-order shift gform·μ_B·B·m of sublevel m. The weights are aF = [F(F+1)+J(J+1)−I(I+1)]/[2F(F+1)] and bF, the same with I and J exchanged. For J = 1/2, gplus and gminus are the Landé factors of F = I+1/2 and F = I−1/2.

The theorems are algebraic identities, stated for positive real Fs, Js, Is, gj and gi.
-/

open Real

namespace TheHyperfineLandFactorInA

/-- In units of A, the zero-field energies for F and F − 1 differ by F. -/
theorem hyperfine_interval_rule (Fs Js Is EF : ℝ) (hFs : 0 < Fs) (hJs : 0 < Js) (hIs : 0 < Is)
    (eEF : EF = (Fs * (Fs + 1) - Is * (Is + 1) - Js * (Js + 1)) / 2) :
    EF - ((Fs - 1) * (Fs - 1 + 1) - Is * (Is + 1) - Js * (Js + 1)) / 2 = Fs := by
  subst eEF
  ring

/-- The weights aF and bF of the electronic and nuclear g-factors in the Landé factor add up to one. -/
theorem lande_weights_sum_to_one (Fs Js Is aF bF : ℝ) (hFs : 0 < Fs) (hJs : 0 < Js) (hIs : 0 < Is)
    (eaF : aF = (Fs * (Fs + 1) + Js * (Js + 1) - Is * (Is + 1)) / (2 * Fs * (Fs + 1)))
    (ebF : bF = (Fs * (Fs + 1) + Is * (Is + 1) - Js * (Js + 1)) / (2 * Fs * (Fs + 1))) :
    aF + bF = 1 := by
  subst ebF eaF
  field_simp
  ring

/-- The Landé factor equals gi + (gj − gi)·(1/2 + [J(J+1) − I(I+1)]/[2F(F+1)]). -/
theorem lande_factor_in_terms_of_g_difference (Fs Js Is gj gi aF bF gform : ℝ) (hFs : 0 < Fs) (hJs : 0 < Js) (hIs : 0 < Is)
    (hgj : 0 < gj) (hgi : 0 < gi)
    (eaF : aF = (Fs * (Fs + 1) + Js * (Js + 1) - Is * (Is + 1)) / (2 * Fs * (Fs + 1)))
    (ebF : bF = (Fs * (Fs + 1) + Is * (Is + 1) - Js * (Js + 1)) / (2 * Fs * (Fs + 1)))
    (egform : gform = gj * aF + gi * bF) :
    gform = gi + (gj - gi) * (1 / 2 + (Js * (Js + 1) - Is * (Is + 1)) / (2 * Fs * (Fs + 1))) := by
  subst egform ebF eaF
  field_simp
  ring

end TheHyperfineLandFactorInA
